import Mathlib

/-!
# Landau levels at the band edge of a square lattice: lattice corrections

A particle hops with amplitude −ts (ts > 0) between nearest neighbours of a square lattice with uniform flux phase g per plaquette. Near the band bottom, the Hamiltonian divided by ts expands as −4 + g(ξ²+η²) − g²(ξ⁴+η⁴)/12 + g³(ξ⁶+η⁶)/360 + …, where [ξ,η] = i. With oscillator ladder operators b, b†, set D = 2b†b+1 and S = b²+b†². Perturbation theory gives Landau level n, in units of ts, as −4 + g·nu + g²·c2 + g³·c3 + …, where nu = 2n+1, c2 = −(1+nu²)/16 and c3 = nu(nu²+3)/768. serA and serB are this series through g and g², respectively. Ap = (n+1)(n+2)(n+3)(n+4) and Am = n(n−1)(n−2)(n−3) are the squared norms of b†⁴|n⟩ and b⁴|n⟩. ws = ħω_c = 2·ts·g is the cyclotron energy. The operator matrix elements are taken as given; n is treated as real.
-/

open Real

namespace LandauLevelsAtTheBandEdge

/-- The sum (n+1)(n+2) + n(n−1), which is the diagonal element of S² in the state |n⟩, equals (nu² + 3)/2. -/
theorem s_squared_diagonal_in_nu (n nu : ℝ) (enu : nu = 2 * n + 1) :
    (n + 1) * (n + 2) + n * (n - 1) = (nu ^ 2 + 3) / 2 := by
  subst enu
  ring

/-- The difference Ap − Am of the squared norms of b†⁴|n⟩ and b⁴|n⟩ equals 16n³ + 24n² + 56n + 24. -/
theorem ladder_norm_difference_in_n (n Am Ap : ℝ) (eAm : Am = n * (n - 1) * (n - 2) * (n - 3))
    (eAp : Ap = (n + 1) * (n + 2) * (n + 3) * (n + 4)) :
    Ap - Am = 16 * n ^ 3 + 24 * n ^ 2 + 56 * n + 24 := by
  subst eAp eAm
  ring

/-- In terms of nu = 2n + 1, the difference Ap − Am equals 2·nu·(nu² + 11). -/
theorem ladder_norm_difference_in_nu (n Am Ap nu : ℝ) (eAm : Am = n * (n - 1) * (n - 2) * (n - 3))
    (eAp : Ap = (n + 1) * (n + 2) * (n + 3) * (n + 4)) (enu : nu = 2 * n + 1) :
    Ap - Am = 2 * nu * (nu ^ 2 + 11) := by
  subst enu eAp eAm
  ring

/-- The contributions (n+1)(n+2)(nu+4) and n(n−1)(nu−4) of the intermediate states |n±2⟩ to ⟨n|SDS|n⟩ add up to nu(nu² + 3)/2 + 8·nu. -/
theorem sds_diagonal_in_nu (n nu : ℝ) (enu : nu = 2 * n + 1) :
    (n + 1) * (n + 2) * (nu + 4) + n * (n - 1) * (nu - 4) = nu * (nu ^ 2 + 3) / 2 + 8 * nu := by
  subst enu
  ring

/-- The expression (nu³ + 3·nu(nu² + 3)/2 + 8·nu)/4, which collects the diagonal elements of ξ⁶ + η⁶ = (D³ + DS² + SDS + S²D)/4, equals 5·nu(nu² + 5)/8. -/
theorem sextic_diagonal_sum (n nu : ℝ) (enu : nu = 2 * n + 1) :
    (nu ^ 3 + 3 * nu * (nu ^ 2 + 3) / 2 + 8 * nu) / 4 = 5 * nu * (nu ^ 2 + 5) / 8 := by
  subst enu
  ring

/-- The amount (Ap − Am)/(24·192), by which mixing with the states |n±4⟩ lowers the third-order energy coefficient, equals nu(nu² + 11)/2304. -/
theorem quartic_mixing_term_in_nu (n Am Ap nu : ℝ) (eAm : Am = n * (n - 1) * (n - 2) * (n - 3))
    (eAp : Ap = (n + 1) * (n + 2) * (n + 3) * (n + 4)) (enu : nu = 2 * n + 1) :
    (Ap - Am) / (24 * 192) = nu * (nu ^ 2 + 11) / 2304 := by
  subst enu eAp eAm
  ring

/-- The sextic contribution nu(nu² + 5)/576 minus the mixing term (Ap − Am)/(24·192) equals the third-order coefficient c3 = nu(nu² + 3)/768. -/
theorem sextic_term_minus_mixing_term_eq_c3 (n Am Ap nu c3 : ℝ) (eAm : Am = n * (n - 1) * (n - 2) * (n - 3))
    (eAp : Ap = (n + 1) * (n + 2) * (n + 3) * (n + 4)) (enu : nu = 2 * n + 1)
    (ec3 : c3 = nu * (nu ^ 2 + 3) / 768) :
    nu * (nu ^ 2 + 5) / 576 - (Ap - Am) / (24 * 192) = c3 := by
  subst ec3 enu eAp eAm
  ring

/-- The third-order coefficient c3 equals (n³ + (n+1)³)/192. -/
theorem c3_as_sum_of_consecutive_cubes (n nu c3 : ℝ) (enu : nu = 2 * n + 1) (ec3 : c3 = nu * (nu ^ 2 + 3) / 768) :
    c3 = (n ^ 3 + (n + 1) ^ 3) / 192 := by
  subst ec3 enu
  ring

/-- With g = ws/(2·ts), the energy of level n through second order in g equals −4·ts + ws(n + 1/2) − ws²((n + 1/2)² + 1/4)/(16·ts). -/
theorem second_order_level_in_cyclotron_form (n ts ws : ℝ) (hts : 0 < ts) (hws : 0 < ws) :
    ts * ((-4) + ws / (2 * ts) * (2 * n + 1) + (ws / (2 * ts)) ^ 2 * ((-(1 + (2 * n + 1) ^ 2)) / 16)) = (-4) * ts + ws * (n + 1 / 2) - ws ^ 2 * ((n + 1 / 2) ^ 2 + 1 / 4) / (16 * ts) := by
  field_simp
  ring

/-- For the series through g², the energy of level n + 1 minus that of level n is 2g(1 − g(n+1)/4), in units of ts. -/
theorem second_order_level_spacing (n g nu c2 serA serB : ℝ) (hg : 0 < g) (enu : nu = 2 * n + 1)
    (ec2 : c2 = (-(1 + nu ^ 2)) / 16) (eserA : serA = (-4) + g * nu)
    (eserB : serB = serA + g ^ 2 * c2) :
    (-4) + g * (2 * (n + 1) + 1) + g ^ 2 * ((-(1 + (2 * (n + 1) + 1) ^ 2)) / 16) - serB = 2 * g * (1 - g * (n + 1) / 4) := by
  subst eserB eserA ec2 enu
  ring

/-- For the series through g², the second difference of the energies of levels n, n + 1 and n + 2 is −g²/2, in units of ts. Each spacing is thus smaller than the one below it by g²/2. -/
theorem second_order_spacing_decreases_by_half_g_squared (n g nu c2 serA serB : ℝ) (hg : 0 < g) (enu : nu = 2 * n + 1)
    (ec2 : c2 = (-(1 + nu ^ 2)) / 16) (eserA : serA = (-4) + g * nu)
    (eserB : serB = serA + g ^ 2 * c2) :
    (-4) + g * (2 * (n + 2) + 1) + g ^ 2 * ((-(1 + (2 * (n + 2) + 1) ^ 2)) / 16) - 2 * ((-4) + g * (2 * (n + 1) + 1) + g ^ 2 * ((-(1 + (2 * (n + 1) + 1) ^ 2)) / 16)) + serB = (-g ^ 2) / 2 := by
  subst eserB eserA ec2 enu
  ring

/-- The ratio −c3/c2 of the third-order energy coefficient to the magnitude of the second-order one equals nu(nu² + 3)/(48(nu² + 1)). -/
theorem ratio_of_third_to_second_order_coefficient (n nu c2 c3 : ℝ) (hne : c2 ≠ 0) (hne1 : 48 * (nu ^ 2 + 1) ≠ 0) (enu : nu = 2 * n + 1)
    (ec2 : c2 = (-(1 + nu ^ 2)) / 16) (ec3 : c3 = nu * (nu ^ 2 + 3) / 768) :
    (-c3) / c2 = nu * (nu ^ 2 + 3) / (48 * (nu ^ 2 + 1)) := by
  subst ec3 ec2 enu
  field_simp
  ring

end LandauLevelsAtTheBandEdge
